import Mathlib

/-!
# Core and gap margins in spacer patterning with a shifted mandrel width

Mandrels at a fixed pitch carry a spacer on each sidewall. Once the mandrels are removed, a core space remains where each mandrel stood, and a gap space lies between the spacers of neighbouring mandrels. A space fails when it is narrower than a limit, which is the same for both kinds.

At one mean mandrel width the two mean spaces are equal, and tau is the distance from this common mean space down to the limit. The standard deviations of the core space and the gap space are aa and bb. The mean mandrel width is then changed by d = −tau·(bb − aa)/(aa + bb), with the mean spacer thickness, aa and bb held fixed. This makes the mean clearances above the limit tau + d for the core and tau − d for the gap. The margin of a space is its mean clearance divided by its standard deviation.
-/

open Real

namespace CoreAndGapMarginsInSpacer

/-- At the mandrel shift d = −tau·(bb − aa)/(aa + bb), the margin of the core space is 2·tau/(aa + bb). -/
theorem core_margin_at_shifted_mandrel_width (tau aa bb : ℝ) (htau : 0 < tau) (haa : 0 < aa) (hbb : 0 < bb) :
    (tau - tau * (bb - aa) / (aa + bb)) / aa = 2 * tau / (aa + bb) := by
  field_simp
  ring

/-- At the mandrel shift d = −tau·(bb − aa)/(aa + bb), the margin of the gap space is 2·tau/(aa + bb). -/
theorem gap_margin_at_shifted_mandrel_width (tau aa bb : ℝ) (htau : 0 < tau) (haa : 0 < aa) (hbb : 0 < bb) :
    (tau + tau * (bb - aa) / (aa + bb)) / bb = 2 * tau / (aa + bb) := by
  field_simp
  ring

end CoreAndGapMarginsInSpacer
